import Mathlib

/-!
# Phonon Frequency Shift under Dilatation and the Klemens Umklapp Rate

In a Debye crystal, a phonon of angular frequency w1 is scattered by umklapp processes with partners of frequencies w2 and w3. Ms is the atomic mass, Nn the number of atoms, vs the sound velocity, wd the Debye frequency, hb the reduced Planck constant and kT the thermal energy. The Grüneisen parameter g is −d ln ω/d ln V, the same for all modes. A dilatation D = δV/V changes w1 to w1·(1 − g·D). A is the dimensionless amplitude of a mode whose squared normal-coordinate displacement is hb·A²/(2·Ms·w1).

The rate rests on these premises: the squared cubic coupling is g²·hb³·w1·w2·w3/(2·Nn·Ms·vs²), the occupation difference of the partners has its high-temperature form kT·w1/(hb·w2·w3), and the density of matching partners per atom and unit angular frequency is 2/(π·wd).
-/

open Real

namespace PhononFrequencyShiftUnderDilatationAnd

/-- At fixed displacement, the derivative of a mode's harmonic potential energy with respect to the dilatation D, taken at D = 0, is −g·hb·w1·A²/2. -/
theorem deriv_mode_potential_energy_wrt_dilatation (g A hb w1 Ms : ℝ) (hg : 0 < g) (hA : 0 < A) (hhb : 0 < hb) (hw1 : 0 < w1) (hMs : 0 < Ms) :
    deriv (fun D ↦ Ms * (w1 * (1 - g * D)) ^ 2 * (hb / (2 * Ms * w1) * A ^ 2) / 2) 0 = (-g) * hb * w1 * A ^ 2 / 2 := by
  have hder : HasDerivAt (fun D ↦ Ms * (w1 * (1 - g * D)) ^ 2 * (hb / (2 * Ms * w1) * A ^ 2) / 2) _ 0 :=
    (((((((hasDerivAt_id' _).const_mul g).const_sub 1).const_mul w1).fun_pow 2).const_mul Ms).mul_const (hb / (2 * Ms * w1) * A ^ 2)).div_const 2
  rw [hder.deriv]
  field_simp
  ring

/-- The golden-rule expression with the given cubic coupling, high-temperature occupation difference and partner density equals the umklapp rate 2·g²·kT·w1²/(Ms·vs²·wd). -/
theorem golden_rule_product_eq_klemens_umklapp_rate (g hb kT w1 w2 w3 wd vs Ms Nn : ℝ) (hg : 0 < g) (hhb : 0 < hb) (hkT : 0 < kT)
    (hw1 : 0 < w1) (hw2 : 0 < w2) (hw3 : 0 < w3) (hwd : 0 < wd) (hvs : 0 < vs) (hMs : 0 < Ms)
    (hNn : 0 < Nn) :
    2 * π / hb ^ 2 * Nn * (g ^ 2 * hb ^ 3 * w1 * w2 * w3 / (2 * Nn * Ms * vs ^ 2)) * (kT * w1 / (hb * w2 * w3)) * (2 / (π * wd)) = 2 * g ^ 2 * kT / (Ms * vs ^ 2) * w1 ^ 2 / wd := by
  field_simp

end PhononFrequencyShiftUnderDilatationAnd
